import Mathlib

/-!
# Hole drift and diffusion in the neutral region of a forward-biased Au/n-Ge contact

A forward-biased Au contact injects holes into the neutral region of n-type Ge, from the depletion edge x = 0 to an ohmic contact at x = Ls. Injection is low, the field E uniform and the mobility constant; generation and recombination are neglected.

Here qs is the elementary charge, vts the thermal voltage kT/q, muh the hole mobility and muh·vts the hole diffusion coefficient. The voltage across the region in units of vts is us, so E = us·vts/Ls. The equilibrium hole density, held at x = Ls, is pz; the excess hole density at x = 0 is dps.

The steady hole density, written prof at position x, is taken as

p(x) = pz + dps·[1 − exp(−us·(1 − x/Ls))]/[1 − exp(−us)].

The hole current density is drift plus diffusion: J_p = qs·muh·E·p − qs·muh·vts·dp/dx.
-/

open Real

namespace HoleDriftAndDiffusionInThe

/-- At the depletion edge x = 0 the hole profile equals pz + dps, the equilibrium density plus the injected excess. -/
theorem hole_density_at_depletion_edge (Ls us pz dps : ℝ) (hLs : 0 < Ls) (hus : 0 < us) (hpz : 0 < pz) (hdps : 0 < dps)
    (hne : 1 - exp (-us) ≠ 0) :
    pz + dps * (1 - exp ((-us) * (1 - 0 / Ls))) / (1 - exp (-us)) = pz + dps := by
  grind

/-- At any x > 0 the drift and diffusion currents of the hole profile add up to qs·muh·E·(pz + dps/[1 − exp(−us)]), with E = us·vts/Ls. This value does not depend on x. -/
theorem hole_current_independent_of_position (x Ls us pz dps qs vts muh prof : ℝ) (hx : 0 < x) (hLs : 0 < Ls) (hus : 0 < us)
    (hpz : 0 < pz) (hdps : 0 < dps) (hqs : 0 < qs) (hvts : 0 < vts) (hmuh : 0 < muh)
    (hne : 1 - exp (-us) ≠ 0)
    (eprof : prof = pz + dps * (1 - exp ((-us) * (1 - x / Ls))) / (1 - exp (-us))) :
    qs * muh * (us * vts / Ls) * prof - qs * muh * vts * deriv (fun x ↦ pz + dps * (1 - exp ((-us) * (1 - x / Ls))) / (1 - exp (-us))) x = qs * muh * (us * vts / Ls) * (pz + dps / (1 - exp (-us))) := by
  subst eprof
  have hder : HasDerivAt (fun x ↦ pz + dps * (1 - exp ((-us) * (1 - x / Ls))) / (1 - exp (-us))) _ x :=
    (((((((hasDerivAt_id' _).div_const Ls).const_sub 1).const_mul (-us)).exp.const_sub 1).const_mul dps).div_const (1 - exp (-us))).const_add pz
  rw [hder.deriv]
  ring

/-- At x = 0 the ratio of the hole diffusion current to the total hole current, with their common factor qs·muh·vts cancelled, equals exp(−us)·dps/(dps + pz·[1 − exp(−us)]). -/
theorem diffusion_fraction_of_hole_current_at_depletion_edge (Ls us pz dps : ℝ) (hLs : 0 < Ls) (hus : 0 < us) (hpz : 0 < pz) (hdps : 0 < dps)
    (hne : us / Ls * (pz + dps / (1 - exp (-us))) ≠ 0) (hne1 : 1 - exp (-us) ≠ 0)
    (hne2 : dps + pz * (1 - exp (-us)) ≠ 0) :
    (-deriv (fun x ↦ pz + dps * (1 - exp ((-us) * (1 - x / Ls))) / (1 - exp (-us))) 0) / (us / Ls * (pz + dps / (1 - exp (-us)))) = exp (-us) * dps / (dps + pz * (1 - exp (-us))) := by
  have hder : HasDerivAt (fun x ↦ pz + dps * (1 - exp ((-us) * (1 - x / Ls))) / (1 - exp (-us))) _ 0 :=
    (((((((hasDerivAt_id' _).div_const Ls).const_sub 1).const_mul (-us)).exp.const_sub 1).const_mul dps).div_const (1 - exp (-us))).const_add pz
  rw [hder.deriv]
  grind

end HoleDriftAndDiffusionInThe
